import Mathlib

/-!
# Level crossing for a small-polaron hop in an electric field

A small polaron hops between two equivalent neighbouring sites in an electric field. The lattice is described by one classical coordinate x, and its energy is harmonic with the same spring constant K for both carrier positions. With the carrier on the first site the energy is K x²/2; with the carrier on the second site it is K (x − d)²/2 − D. Here d > 0 is the distance along x between the minima of the two curves, and D > 0 is the energy by which the field lowers the second site relative to the first. The energy lamK = K d²/2 is what the lattice would release after a sudden transfer of the carrier from the relaxed first site at zero field. The symbol xs stands for the lattice coordinate (lamK − D)/(K d).
-/

open Real

namespace LevelCrossingForASmallPolaron

/-- At the lattice coordinate xs, the energy with the carrier on the first site equals the energy with the carrier on the second site. -/
theorem energy_curves_cross_at_xs (K d D lamK xs : ℝ) (hK : 0 < K) (hd : 0 < d) (hD : 0 < D) (elamK : lamK = K * d ^ 2 / 2)
    (exs : xs = (lamK - D) / (K * d)) :
    K * xs ^ 2 / 2 = K * (xs - d) ^ 2 / 2 - D := by
  subst exs elamK
  field_simp
  ring

/-- The energy at the crossing point xs, measured from the minimum of the first site's curve, is (lamK − D)²/(4 lamK). -/
theorem crossing_energy_eq_quadratic_in_field_drop (K d D lamK xs : ℝ) (hK : 0 < K) (hd : 0 < d) (hD : 0 < D) (elamK : lamK = K * d ^ 2 / 2)
    (exs : xs = (lamK - D) / (K * d)) :
    K * xs ^ 2 / 2 = (lamK - D) ^ 2 / (4 * lamK) := by
  subst exs elamK
  field_simp
  ring

end LevelCrossingForASmallPolaron
